import Mathlib

/-!
# The laser-kicked rotor: standard map and resonance pendulum

A classical planar rigid rotor, with moment of inertia Is and angle th from the laser polarisation, receives instantaneous pulses with period Ts. Averaged over the optical cycle, each pulse has the time-integrated potential −kap·cos(2·th), where kap = Δα·Φ/(4ε₀c), with polarisability anisotropy Δα and fluence Φ. For angular momentum L, the scaled quantities are x = 2·th, p = 2·Ts·L/Is and K = 4·kap·Ts/Is. The standard map takes (x, p) just before one kick to (xnew, pnew) just before the next.

The pulse train is a sum of travelling waves. Keeping one resonant wave gives the pendulum Hamiltonian G·P²/2 − V·cos(ph). Here ph is x minus the wave's position, P the offset of p from resonance, V the wave's amplitude, and G the derivative of the free frequency with respect to p (for the rotor, V = K and G = 1).
-/

open Real

namespace TheLaserKickedRotorStandardMap

/-- The angular impulse of a pulse, minus the derivative of −kap·cos(2·th) with respect to th, equals −(4·kap·Ts/Is)·sin(2·th) after multiplication by the momentum scale factor 2·Ts/Is. In scaled quantities this is −K·sin x. -/
theorem scaled_kick_impulse (th kap Ts Is : ℝ) (hkap : 0 < kap) (hTs : 0 < Ts) (hIs : 0 < Is) :
    2 * Ts / Is * (-deriv (fun th ↦ (-kap) * cos (2 * th)) th) = (-(4 * kap * Ts / Is)) * sin (2 * th) := by
  have hder : HasDerivAt (fun th ↦ (-kap) * cos (2 * th)) _ th :=
    ((hasDerivAt_id' _).const_mul 2).cos.const_mul (-kap)
  rw [hder.deriv]
  ring

/-- At angular momentum L = Is·p/(2·Ts), the rotational energy L²/(2·Is) equals Is·p²/(8·Ts²). -/
theorem rotational_energy_in_scaled_momentum (p Ts Is : ℝ) (hTs : 0 < Ts) (hIs : 0 < Is) :
    (Is * p / (2 * Ts)) ^ 2 / (2 * Is) = Is * p ^ 2 / (8 * Ts ^ 2) := by
  field_simp
  ring

/-- The derivative of the pendulum Hamiltonian with respect to the momentum offset P is G·P. -/
theorem pendulum_hamiltonian_momentum_derivative (ph P G V : ℝ) (hG : 0 < G) (hV : 0 < V) :
    deriv (fun P ↦ G * P ^ 2 / 2 - V * cos ph) P = G * P := by
  have hder : HasDerivAt (fun P ↦ G * P ^ 2 / 2 - V * cos ph) _ P :=
    ((((hasDerivAt_id' _).fun_pow 2).const_mul G).div_const 2).sub_const (V * cos ph)
  rw [hder.deriv]
  ring

/-- Minus the derivative of the pendulum Hamiltonian with respect to the phase ph is −V·sin(ph). -/
theorem pendulum_restoring_force (ph P G V : ℝ) (hG : 0 < G) (hV : 0 < V) :
    -deriv (fun ph ↦ G * P ^ 2 / 2 - V * cos ph) ph = (-V) * sin ph := by
  have hder : HasDerivAt (fun ph ↦ G * P ^ 2 / 2 - V * cos ph) _ ph :=
    ((hasDerivAt_id' _).cos.const_mul V).const_sub (G * P ^ 2 / 2)
  rw [hder.deriv]
  ring

/-- For the standard map pnew = p − K·sin x, xnew = x + pnew, the next angle xnew and the previous angle x − p add up to 2x − K·sin x, whatever the momentum p. -/
theorem sum_of_next_and_previous_angles (x p K pnew xnew : ℝ) (hK : 0 < K) (epnew : pnew = p - K * sin x)
    (exnew : xnew = x + pnew) :
    xnew + (x - p) = 2 * x - K * sin x := by
  subst exnew epnew
  ring

/-- The sum of the next and previous angles, 2x − K·sin x, has derivative 2 − K with respect to x at x = 0. -/
theorem slope_of_angle_sum_at_zero (K : ℝ) (hK : 0 < K) :
    deriv (fun x ↦ 2 * x - K * sin x) 0 = 2 - K := by
  have hder : HasDerivAt (fun x ↦ 2 * x - K * sin x) _ 0 :=
    ((hasDerivAt_id' _).const_mul 2).fun_sub ((hasDerivAt_id' _).sin.const_mul K)
  rw [hder.deriv]
  norm_num

/-- For a positive scaled kick strength K ≠ 2, the expression 2/(2 − K) + (2 − K)/2 − (2 + K) factors as (3/2)·(K/(2 − K))·(K − 4/3). -/
theorem kick_strength_factorisation_with_root_four_thirds (K : ℝ) (hK : 0 < K) (hne : 2 - K ≠ 0) :
    2 / (2 - K) + (2 - K) / 2 - (2 + K) = 3 / 2 * (K / (2 - K)) * (K - 4 / 3) := by
  field_simp
  ring

end TheLaserKickedRotorStandardMap
